import Mathlib

/-!
# Side-wall energy and driving force for a Si wire grown from SiCl₄ and H₂

A cylindrical Si wire grows at fixed diameter by SiCl₄ + 2 H₂ → Si + 4 HCl from an ideal gas whose composition does not change with growth.

The wire has diameter D and consists of n Si atoms, with n treated as a real number. Each atom takes up the volume w, so the wire has length n w/(π D²/4). The side wall has the constant free energy g per unit area.

The driving force is the chemical potential of Si in the gas minus that in bulk Si, per atom. It equals ma at the reference temperature ta, and t is the absolute temperature at the same partial pressures. The reaction enthalpy per Si atom, ha, is positive and taken as independent of temperature. The driving force at t is written as ma + (ma + ha)(t − ta)/ta.
-/

open Real

namespace SideWallEnergyAndDrivingForce

/-- At fixed diameter, the derivative of the wire's side-wall free energy with respect to the number of atoms is 4 g w/D. -/
theorem deriv_side_wall_energy_wrt_atom_number (g w D n : ℝ) (hg : 0 < g) (hw : 0 < w) (hD : 0 < D) (hn : 0 < n) :
    deriv (fun n ↦ g * π * D * (n * w / (π * D ^ 2 / 4))) n = 4 * g * w / D := by
  have hder : HasDerivAt (fun n ↦ g * π * D * (n * w / (π * D ^ 2 / 4))) _ n :=
    (((hasDerivAt_id' _).mul_const w).div_const (π * D ^ 2 / 4)).const_mul (g * π * D)
  rw [hder.deriv]
  field_simp

/-- The driving force linear in temperature satisfies the Gibbs–Helmholtz equation: the derivative of driving force divided by temperature, with respect to temperature, is ha/t². -/
theorem linear_driving_force_satisfies_gibbs_helmholtz (ta t ma ha : ℝ) (hta : 0 < ta) (ht : 0 < t) (hma : 0 < ma) (hha : 0 < ha) :
    deriv (fun t ↦ (ma + (ma + ha) * (t - ta) / ta) / t) t = ha / t ^ 2 := by
  have hder : HasDerivAt (fun t ↦ (ma + (ma + ha) * (t - ta) / ta) / t) _ t :=
    (((((hasDerivAt_id' _).sub_const ta).const_mul (ma + ha)).div_const ta).const_add ma).fun_div (hasDerivAt_id' _) (by positivity)
  rw [hder.deriv]
  field_simp
  ring

end SideWallEnergyAndDrivingForce
